import Mathlib

/-!
# Counting unique two-electron integrals, with two identities for Gaussian π orbitals

Two-electron Coulomb integrals (ab|cd), in chemists' notation, over m orbitals have m⁴ index strings. Permutational symmetry, eightfold for real orbitals and fourfold up to conjugation for complex ones, groups these into N_R = m(m+1)(m²+m+2)/8 and N_C = m²(m²+3)/4 classes respectively. The counts are taken as given; the theorems check their algebra, treating m as a positive real. In index patterns, different letters denote different orbitals.

The last two theorems concern a benzene-type π model with orbitals proportional to z·exp(−α|r−R_a|²), centred in the plane z = 0. Here x, xa and xb are the same Cartesian coordinate of the position r and the centres R_a and R_b. The variable t satisfies t² = u²/(α+u²), where u comes from writing the inverse electron distance as 1/r₁₂ = (2/√π)∫₀^∞ exp(−u²r₁₂²) du.
-/

open Real

namespace CountingUniqueTwoElectronIntegralsWith

/-- The class count N_R for real orbitals, divided by its leading term m⁴/8, equals 1 + 2/m + 3/m² + 2/m³. -/
theorem real_count_ratio_to_leading_term (m : ℝ) (hm : 0 < m) :
    m * (m + 1) * (m ^ 2 + m + 2) / m ^ 4 = 1 + 2 / m + 3 / m ^ 2 + 2 / m ^ 3 := by
  field_simp
  ring

/-- The Burnside average (m⁴ + 2m³ + 3m² + 2m)/8 of the numbers of index strings fixed by the eight permutations equals N_R. -/
theorem burnside_average_eq_real_count (m : ℝ) (hm : 0 < m) :
    (m ^ 4 + 2 * m ^ 3 + 3 * m ^ 2 + 2 * m) / 8 = m * (m + 1) * (m ^ 2 + m + 2) / 8 := by
  ring

/-- For real orbitals, the numbers of classes of the patterns (aa|aa), (aa|ab), (aa|bb), (ab|ab), (aa|bc), (ab|ac) and (ab|cd) add up to N_R. -/
theorem pattern_class_counts_sum_to_real_count (m : ℝ) (hm : 0 < m) :
    m + m * (m - 1) + 2 * m * (m - 1) / 2 + 2 * m * (m - 1) * (m - 2) / 2 + m * (m - 1) * (m - 2) * (m - 3) / 8 = m * (m + 1) * (m ^ 2 + m + 2) / 8 := by
  ring

/-- For real orbitals, the numbers of classes of the patterns (aa|aa), (aa|ab), (aa|bb), (ab|ab), (aa|bc), (ab|ac) and (ab|cd), weighted with the class sizes 1, 4, 2, 4, 4, 8 and 8, add up to m⁴. -/
theorem size_weighted_class_counts_sum_to_all_strings (m : ℝ) (hm : 0 < m) :
    m + 4 * m * (m - 1) + (2 + 4) * m * (m - 1) / 2 + (4 + 8) * m * (m - 1) * (m - 2) / 2 + 8 * m * (m - 1) * (m - 2) * (m - 3) / 8 = m ^ 4 := by
  ring

/-- For complex orbitals, counting one real number for each of the m² classes that are real by symmetry and two for each of the other N_C − m² classes gives m²(m²+1)/2. -/
theorem real_number_count_for_complex_orbitals (m : ℝ) (hm : 0 < m) :
    m ^ 2 + 2 * (m ^ 2 * (m ^ 2 + 3) / 4 - m ^ 2) = m ^ 2 * (m ^ 2 + 1) / 2 := by
  ring

/-- Along one coordinate, the sum of the squared distances from a point to two centres equals twice the squared distance to their midpoint plus half the squared separation of the centres. -/
theorem squared_distances_to_centres_via_midpoint (x xa xb : ℝ) :
    (x - xa) ^ 2 + (x - xb) ^ 2 = 2 * (x - (xa + xb) / 2) ^ 2 + (xa - xb) ^ 2 / 2 := by
  ring

/-- The polynomial [3 − 2(1−t²) + 3(1−t²)²]/4, which comes from the Gaussian moments along z in the Coulomb energy of two π densities, equals 1 − t² + 3t⁴/4. -/
theorem coulomb_integrand_polynomial_expansion (t : ℝ) (ht : 0 < t) :
    (3 - 2 * (1 - t ^ 2) + 3 * (1 - t ^ 2) ^ 2) / 4 = 1 - t ^ 2 + 3 * t ^ 4 / 4 := by
  ring

end CountingUniqueTwoElectronIntegralsWith
